import Mathlib

/-!
# Strain energy and top deflection of a bending resist line

A long resist line, clamped at its foot and free at its top, bends sideways under a uniform load. Each layer is isotropic and linearly elastic, with no strain along the line's length and no shear. Its strain-energy density is ((lam1 + 2·G1)·(ex² + ez²) + 2·lam1·ex·ez)/2, where ex is the strain along the height, taken positive, and ez the strain across the width. Ec is the layer's Young's modulus, nu Poisson's ratio, G1 = Ec/(2(1 + nu)) the shear modulus and lam1 = 2·G1·nu/(1 − 2·nu) the Lamé constant.

For the whole line, q is the load per unit height and Db the bending stiffness, both per unit length of line, and hh is the line's height. At height x above the foot, the small-slope deflection is taken as q·x²·(x² − 4·hh·x + 6·hh²)/(24·Db).
-/

open Real

namespace StrainEnergyAndTopDeflectionOf

/-- The derivative of the strain-energy density with respect to the strain across the width is zero where that strain equals −lam1·ex/(lam1 + 2·G1). -/
theorem strain_energy_stationary_in_width_strain (Ec ex nu G1 lam1 : ℝ) (hEc : 0 < Ec) (hex : 0 < ex) (hnu : 0 < nu)
    (hne : 1 - 2 * nu ≠ 0) (hne1 : lam1 + 2 * G1 ≠ 0) (eG1 : G1 = Ec / (2 * (1 + nu)))
    (elam1 : lam1 = 2 * G1 * nu / (1 - 2 * nu)) :
    deriv (fun ez ↦ ((2 * (Ec / (2 * (1 + nu))) * nu / (1 - 2 * nu) + 2 * (Ec / (2 * (1 + nu)))) * (ex ^ 2 + ez ^ 2) + 2 * (2 * (Ec / (2 * (1 + nu))) * nu / (1 - 2 * nu)) * ex * ez) / 2) ((-lam1) * ex / (lam1 + 2 * G1)) = 0 := by
  subst elam1 eG1
  have hder : HasDerivAt (fun ez ↦ ((2 * (Ec / (2 * (1 + nu))) * nu / (1 - 2 * nu) + 2 * (Ec / (2 * (1 + nu)))) * (ex ^ 2 + ez ^ 2) + 2 * (2 * (Ec / (2 * (1 + nu))) * nu / (1 - 2 * nu)) * ex * ez) / 2) _ ((-(2 * (Ec / (2 * (1 + nu))) * nu / (1 - 2 * nu))) * ex / (2 * (Ec / (2 * (1 + nu))) * nu / (1 - 2 * nu) + 2 * (Ec / (2 * (1 + nu))))) :=
    (((((hasDerivAt_id' _).fun_pow 2).const_add (ex ^ 2)).const_mul (2 * (Ec / (2 * (1 + nu))) * nu / (1 - 2 * nu) + 2 * (Ec / (2 * (1 + nu))))).fun_add ((hasDerivAt_id' _).const_mul (2 * (2 * (Ec / (2 * (1 + nu))) * nu / (1 - 2 * nu)) * ex))).div_const 2
  rw [hder.deriv]
  grind

/-- When the strain across the width is −lam1·ex/(lam1 + 2·G1), the strain-energy density equals Ec·ex²/(2(1 − nu²)). -/
theorem strain_energy_density_at_stationary_width_strain (Ec ex nu G1 lam1 : ℝ) (hEc : 0 < Ec) (hex : 0 < ex) (hnu : 0 < nu)
    (hne : 1 - 2 * nu ≠ 0) (hne1 : lam1 + 2 * G1 ≠ 0) (hne2 : 2 * (1 - nu ^ 2) ≠ 0)
    (eG1 : G1 = Ec / (2 * (1 + nu))) (elam1 : lam1 = 2 * G1 * nu / (1 - 2 * nu)) :
    ((2 * (Ec / (2 * (1 + nu))) * nu / (1 - 2 * nu) + 2 * (Ec / (2 * (1 + nu)))) * (ex ^ 2 + ((-lam1) * ex / (lam1 + 2 * G1)) ^ 2) + 2 * (2 * (Ec / (2 * (1 + nu))) * nu / (1 - 2 * nu)) * ex * ((-lam1) * ex / (lam1 + 2 * G1))) / 2 = Ec * ex ^ 2 / (2 * (1 - nu ^ 2)) := by
  subst elam1 eG1
  grind

/-- At the top of the line, x = hh, the expression for the deflection curve equals q·hh⁴/(8·Db). -/
theorem top_deflection_from_deflection_curve (q hh Db : ℝ) (hq : 0 < q) (hhh : 0 < hh) (hDb : 0 < Db) :
    q * hh ^ 2 * (hh ^ 2 - 4 * hh * hh + 6 * hh ^ 2) / (24 * Db) = q * hh ^ 4 / (8 * Db) := by
  ring

end StrainEnergyAndTopDeflectionOf
